import Mathlib

/-!
# Drift of circular islands on a crystal surface under a force

A constant force acts on mobile atoms at the edges and on the lower terraces of circular adatom islands (one atom high) and vacancy islands (one atom deep). No atom passes between an edge and its upper terrace. The terrace density is quasi-steady and taken to first order in the force.

rad is the island radius, th the polar angle from the force direction, om the area per atom, fo the force, and me1 the edge mobility (atoms per time along the edge, divided by tangential force). f is the force divided by k_BT, dif the adatom diffusivity, c0 the equilibrium adatom density, ka the attachment coefficient (arriving flux divided by excess density), and r the distance from the island centre. dl is the length dif/ka. The terrace part of the drift speed is proportional to rad/(rad + dl).
-/

open Real

namespace DriftOfCircularIslandsOnA

/-- For the counterclockwise edge current −me1·fo·sin(th), the outward normal velocity of an adatom island's edge, −(om/rad) times the derivative of the current with respect to th, equals om·me1·fo·cos(th)/rad. -/
theorem adatom_island_normal_velocity_from_edge_current (rad th om me1 fo : ℝ) (hrad : 0 < rad) (hth : 0 < th) (hom : 0 < om) (hme1 : 0 < me1)
    (hfo : 0 < fo) :
    (-(om / rad)) * deriv (fun th ↦ (-me1) * fo * sin th) th = om * me1 * fo * cos th / rad := by
  have hder : HasDerivAt (fun th ↦ (-me1) * fo * sin th) _ th :=
    (hasDerivAt_id' _).sin.const_mul ((-me1) * fo)
  rw [hder.deriv]
  ring

/-- For the stated excess adatom density inside a vacancy island, the flux from drift and diffusion arriving at the edge equals ka times the excess density there. -/
theorem vacancy_island_density_satisfies_attachment_condition (rad dif ka f c0 th : ℝ) (hrad : 0 < rad) (hdif : 0 < dif) (hka : 0 < ka) (hf : 0 < f)
    (hc0 : 0 < c0) (hth : 0 < th) :
    dif * (f * c0 * cos th - deriv (fun r ↦ c0 * f * (dif / ka) / (rad + dif / ka) * r * cos th) rad) = ka * (c0 * f * (dif / ka) / (rad + dif / ka) * rad * cos th) := by
  have hder : HasDerivAt (fun r ↦ c0 * f * (dif / ka) / (rad + dif / ka) * r * cos th) _ rad :=
    ((hasDerivAt_id' _).const_mul (c0 * f * (dif / ka) / (rad + dif / ka))).mul_const (cos th)
  rw [hder.deriv]
  field_simp
  ring

/-- For the stated excess adatom density outside an adatom island, the flux from drift and diffusion arriving at the edge equals ka times the excess density there. -/
theorem adatom_island_density_satisfies_attachment_condition (rad dif ka f c0 th : ℝ) (hrad : 0 < rad) (hdif : 0 < dif) (hka : 0 < ka) (hf : 0 < f)
    (hc0 : 0 < c0) (hth : 0 < th) :
    (-dif) * (f * c0 * cos th - deriv (fun r ↦ (-c0) * f * (dif / ka) * rad ^ 2 / (rad + dif / ka) * cos th / r) rad) = ka * ((-c0) * f * (dif / ka) * rad ^ 2 / (rad + dif / ka) * cos th / rad) := by
  have hder : HasDerivAt (fun r ↦ (-c0) * f * (dif / ka) * rad ^ 2 / (rad + dif / ka) * cos th / r) _ rad :=
    (hasDerivAt_const _ ((-c0) * f * (dif / ka) * rad ^ 2 / (rad + dif / ka) * cos th)).fun_div (hasDerivAt_id' _) (by positivity)
  rw [hder.deriv]
  field_simp
  ring

/-- With the same density inside a vacancy island, the flux arriving at the edge is dif·c0·f·cos(th) times rad/(rad + dif/ka). -/
theorem vacancy_island_arriving_flux (rad dif ka f c0 th : ℝ) (hrad : 0 < rad) (hdif : 0 < dif) (hka : 0 < ka) (hf : 0 < f)
    (hc0 : 0 < c0) (hth : 0 < th) :
    dif * (f * c0 * cos th - deriv (fun r ↦ c0 * f * (dif / ka) / (rad + dif / ka) * r * cos th) rad) = dif * c0 * f * rad / (rad + dif / ka) * cos th := by
  have hder : HasDerivAt (fun r ↦ c0 * f * (dif / ka) / (rad + dif / ka) * r * cos th) _ rad :=
    ((hasDerivAt_id' _).const_mul (c0 * f * (dif / ka) / (rad + dif / ka))).mul_const (cos th)
  rw [hder.deriv]
  field_simp
  ring

/-- With the same density outside an adatom island, the flux arriving at the edge is −dif·c0·f·cos(th) times rad/(rad + dif/ka). -/
theorem adatom_island_arriving_flux (rad dif ka f c0 th : ℝ) (hrad : 0 < rad) (hdif : 0 < dif) (hka : 0 < ka) (hf : 0 < f)
    (hc0 : 0 < c0) (hth : 0 < th) :
    (-dif) * (f * c0 * cos th - deriv (fun r ↦ (-c0) * f * (dif / ka) * rad ^ 2 / (rad + dif / ka) * cos th / r) rad) = (-dif) * c0 * f * rad / (rad + dif / ka) * cos th := by
  have hder : HasDerivAt (fun r ↦ (-c0) * f * (dif / ka) * rad ^ 2 / (rad + dif / ka) * cos th / r) _ rad :=
    (hasDerivAt_const _ ((-c0) * f * (dif / ka) * rad ^ 2 / (rad + dif / ka) * cos th)).fun_div (hasDerivAt_id' _) (by positivity)
  rw [hder.deriv]
  field_simp
  ring

/-- The logarithmic derivative of rad/(rad + dl) with respect to ln(rad), which is the local power-law exponent of the terrace part of the drift speed, equals dl/(rad + dl). -/
theorem local_exponent_of_terrace_drift_speed (rad dl : ℝ) (hrad : 0 < rad) (hdl : 0 < dl) :
    rad * deriv (fun rad ↦ log (rad / (rad + dl))) rad = dl / (rad + dl) := by
  have hder : HasDerivAt (fun rad ↦ log (rad / (rad + dl))) _ rad :=
    ((hasDerivAt_id' _).fun_div ((hasDerivAt_id' _).add_const dl) (by positivity)).log (by positivity)
  rw [hder.deriv]
  field_simp
  ring

end DriftOfCircularIslandsOnA
